import Mathlib

/-!
# Image log-slope of bright and dark trenches in lithography

An image of pitch p and contrast k has intensity I = 1 + k·cos(2πx/p). Resist edges lie where dose times intensity equals a fixed threshold. A trench of width w is centred on a maximum (bright) or a minimum (dark), and t = πw/p. Its normalised image log-slope (NILS), w·|d(ln I)/dx| at the edge, is 2tk·sin(t)/(1 ± k·cos(t)), with + for bright and − for dark. For narrow bright trenches the leading term is 2kt²/(1+k). Interleaving m exposures into equal trenches and walls without etch bias gives t = π/(2m). The crossover angle q is the value of t at which the two parts of the dark edge intensity, the floor 1−k and the rise k(1−cos(t)), are equal, so k = 1/(2−cos(q)). These expressions are taken as given.
-/

open Real

namespace ImageLogSlopeOfBrightAnd

/-- At fixed t > 0, the derivative of the bright-trench NILS with respect to the contrast k equals 2t·sin(t) at k = 0. -/
theorem bright_nils_contrast_derivative_at_zero (t : ℝ) (ht : 0 < t) (hne : 1 + 0 * cos t ≠ 0) :
    deriv (fun k ↦ 2 * t * k * sin t / (1 + k * cos t)) 0 = 2 * t * sin t := by
  have hder : HasDerivAt (fun k ↦ 2 * t * k * sin t / (1 + k * cos t)) _ 0 :=
    (((hasDerivAt_id' _).const_mul (2 * t)).mul_const (sin t)).fun_div (((hasDerivAt_id' _).mul_const (cos t)).const_add 1) (by positivity)
  rw [hder.deriv]
  ring

/-- At fixed t > 0, the derivative of the dark-to-bright NILS ratio (1 + k·cos(t))/(1 − k·cos(t)) with respect to the contrast k equals 2·cos(t) at k = 0. -/
theorem dark_to_bright_ratio_contrast_derivative_at_zero (t : ℝ) (ht : 0 < t) (hne : 1 - 0 * cos t ≠ 0) :
    deriv (fun k ↦ (1 + k * cos t) / (1 - k * cos t)) 0 = 2 * cos t := by
  have hder : HasDerivAt (fun k ↦ (1 + k * cos t) / (1 - k * cos t)) _ 0 :=
    (((hasDerivAt_id' _).mul_const (cos t)).const_add 1).fun_div (((hasDerivAt_id' _).mul_const (cos t)).const_sub 1) (by positivity)
  rw [hder.deriv]
  ring

/-- For m interleaved exposures, where t = π/(2m), the leading narrow-trench term 2kt²/(1 + k) of the bright NILS equals π²k/(2m²(1 + k)). -/
theorem bright_nils_leading_term_for_interleaved_exposures (m k : ℝ) (hm : 0 < m) (hk : 0 < k) :
    2 * k * (π / (2 * m)) ^ 2 / (1 + k) = π ^ 2 * k / (2 * m ^ 2 * (1 + k)) := by
  field_simp

/-- With the contrast written as 1/(2 − cos(q)) in terms of the crossover angle q, the dark-trench NILS equals 2t·sin(t)/(2 − cos(q) − cos(t)), provided the denominators are nonzero. -/
theorem dark_nils_in_terms_of_crossover_angle (t q : ℝ) (ht : 0 < t) (hq : 0 < q) (hne : 1 - 1 / (2 - cos q) * cos t ≠ 0)
    (hne1 : 2 - cos q ≠ 0) (hne2 : 2 - cos q - cos t ≠ 0) :
    2 * t * (1 / (2 - cos q)) * sin t / (1 - 1 / (2 - cos q) * cos t) = 2 * t * sin t / (2 - cos q - cos t) := by
  field_simp

end ImageLogSlopeOfBrightAnd
